import Mathlib

/-!
# Elastic constants of a cubic crystal from the bulk modulus and C₁₁ − C₁₂

A cubic crystal is strained homogeneously from a reference state under hydrostatic pressure p, positive in compression. The coefficients k11 and k12 are second derivatives of the energy per reference volume with respect to the Lagrangian strain, taken at the reference state: k11 twice with respect to the normal component η₁, k12 with respect to η₁ and η₂. The elastic constants c11 and c12 are the coefficients of the small normal strains e₁ and e₂ in the Cauchy stress σ₁₁, which is positive in tension. The premises relate the two sets by c11 = k11 − p and c12 = k12 + p. The bulk modulus is (c11 + 2·c12)/3.
-/

open Real

namespace ElasticConstantsOfACubicCrystal

/-- The elastic constant c11 equals the bulk modulus plus two thirds of the difference c11 − c12. -/
theorem c11_eq_bulk_modulus_add_two_thirds_difference (p k11 k12 c11 c12 : ℝ) (ec11 : c11 = k11 - p) (ec12 : c12 = k12 + p) :
    (c11 + 2 * c12) / 3 + 2 * (c11 - c12) / 3 = c11 := by
  subst ec12 ec11
  ring

/-- The elastic constant c12 equals the bulk modulus minus one third of the difference c11 − c12. -/
theorem c12_eq_bulk_modulus_sub_one_third_difference (p k11 k12 c11 c12 : ℝ) (ec11 : c11 = k11 - p) (ec12 : c12 = k12 + p) :
    (c11 + 2 * c12) / 3 - (c11 - c12) / 3 = c12 := by
  subst ec12 ec11
  ring

end ElasticConstantsOfACubicCrystal
